import Mathlib

/-!
# Interstitial diffusion to the edge of a stacking fault

A large extrinsic stacking fault in a diamond-cubic crystal exchanges self-interstitials with its surroundings at its edge, which is treated as a straight line. The interstitial concentration divided by its equilibrium value in the perfect crystal is the supersaturation. At the core radius rc it is sc, the value at which the fault is stationary; at the outer radius ro it is sb. Between the two radii, steady diffusion is described by the profile sc + (sb − sc)·log(r/rc)/log(ro/rc), where r is the distance from the edge line and log is the natural logarithm. The symbol dc is the interstitial diffusivity times the equilibrium concentration.
-/

open Real

namespace InterstitialDiffusionToTheEdgeOf

/-- At the core radius rc, the logarithmic profile takes the value sc. -/
theorem supersaturation_at_core_radius (sb sc rc ro : ℝ) (hsb : 0 < sb) (hsc : 0 < sc) (hrc : 0 < rc) (hro : 0 < ro)
    (hne : log (ro / rc) ≠ 0) :
    sc + (sb - sc) * log (rc / rc) / log (ro / rc) = sc := by
  norm_num

/-- At the outer radius ro, the logarithmic profile takes the value sb. -/
theorem supersaturation_at_outer_radius (sb sc rc ro : ℝ) (hsb : 0 < sb) (hsc : 0 < sc) (hrc : 0 < rc) (hro : 0 < ro)
    (hne : log (ro / rc) ≠ 0) :
    sc + (sb - sc) * log (ro / rc) / log (ro / rc) = sb := by
  field_simp
  ring

/-- For the logarithmic profile, the inward interstitial current per length of edge, 2π·r·dc times the derivative of the supersaturation with respect to r, equals 2π·dc·(sb − sc)/log(ro/rc). It is therefore the same at every distance r from the edge line. -/
theorem inward_current_independent_of_distance (r sb sc rc ro dc : ℝ) (hr : 0 < r) (hsb : 0 < sb) (hsc : 0 < sc) (hrc : 0 < rc)
    (hro : 0 < ro) (hdc : 0 < dc) (hne : log (ro / rc) ≠ 0) :
    2 * π * r * dc * deriv (fun r ↦ sc + (sb - sc) * log (r / rc) / log (ro / rc)) r = 2 * π * dc * (sb - sc) / log (ro / rc) := by
  have hder : HasDerivAt (fun r ↦ sc + (sb - sc) * log (r / rc) / log (ro / rc)) _ r :=
    (((((hasDerivAt_id' _).div_const rc).log (by positivity)).const_mul (sb - sc)).div_const (log (ro / rc))).const_add sc
  rw [hder.deriv]
  field_simp

end InterstitialDiffusionToTheEdgeOf
